import Mathlib

/-!
# Reaction entropy and heat release of a graphite–lithium cell

A graphite electrode discharges against lithium metal at constant pressure, with phases of fixed composition. At temperature t its equilibrium potential against lithium is Es = e0 + e1·(t − th) + e2·(t − th)²/2, where th is the reference temperature. n is the number of electrons transferred and f the Faraday constant. Per mole of reaction, Gs = −n·f·Es is the Gibbs energy, Ss the entropy (minus the temperature derivative of the Gibbs energy) and Hs = Gs + t·Ss the enthalpy. cur is the discharge current and vol the terminal voltage.

In two heat measurements at th with current magnitude j, the cell releases the heat powers pp on discharge and pm on charge. With equal resistance in both directions, the net heat vanishes at the charging current j·(pp − pm)/(pp + pm).

n, f, t, th, e0, e1, e2, cur, vol, j, pp and pm are taken as positive.
-/

open Real

namespace ReactionEntropyAndHeatReleaseOf

/-- The reaction entropy at temperature t is n·f·(e1 + e2·(t − th)). -/
theorem reaction_entropy_from_potential_coefficients (n f t th e0 e1 e2 Ss : ℝ) (hn : 0 < n) (hf : 0 < f) (ht : 0 < t) (hth : 0 < th)
    (he0 : 0 < e0) (he1 : 0 < e1) (he2 : 0 < e2)
    (eSs : Ss = -deriv (fun t ↦ (-n) * f * (e0 + e1 * (t - th) + e2 * (t - th) ^ 2 / 2)) t) :
    Ss = n * f * (e1 + e2 * (t - th)) := by
  subst eSs
  have hder : HasDerivAt (fun t ↦ (-n) * f * (e0 + e1 * (t - th) + e2 * (t - th) ^ 2 / 2)) _ t :=
    (((((hasDerivAt_id' _).sub_const th).const_mul e1).const_add e0).fun_add (((((hasDerivAt_id' _).sub_const th).fun_pow 2).const_mul e2).div_const 2)).const_mul ((-n) * f)
  rw [hder.deriv]
  ring

/-- The reaction enthalpy is −n·f times the difference between the equilibrium potential and t times its temperature derivative. -/
theorem reaction_enthalpy_from_potential_and_its_slope (n f t th e0 e1 e2 Es Gs Ss Hs : ℝ) (hn : 0 < n) (hf : 0 < f) (ht : 0 < t) (hth : 0 < th)
    (he0 : 0 < e0) (he1 : 0 < e1) (he2 : 0 < e2)
    (eEs : Es = e0 + e1 * (t - th) + e2 * (t - th) ^ 2 / 2) (eGs : Gs = (-n) * f * Es)
    (eSs : Ss = -deriv (fun t ↦ (-n) * f * (e0 + e1 * (t - th) + e2 * (t - th) ^ 2 / 2)) t)
    (eHs : Hs = Gs + t * Ss) :
    Hs = (-n) * f * (Es - t * deriv (fun t ↦ e0 + e1 * (t - th) + e2 * (t - th) ^ 2 / 2) t) := by
  subst eHs eSs eGs eEs
  have hder1 : HasDerivAt (fun t ↦ (-n) * f * (e0 + e1 * (t - th) + e2 * (t - th) ^ 2 / 2)) _ t :=
    (((((hasDerivAt_id' _).sub_const th).const_mul e1).const_add e0).fun_add (((((hasDerivAt_id' _).sub_const th).fun_pow 2).const_mul e2).div_const 2)).const_mul ((-n) * f)
  have hder2 : HasDerivAt (fun t ↦ e0 + e1 * (t - th) + e2 * (t - th) ^ 2 / 2) _ t :=
    ((((hasDerivAt_id' _).sub_const th).const_mul e1).const_add e0).fun_add (((((hasDerivAt_id' _).sub_const th).fun_pow 2).const_mul e2).div_const 2)
  rw [hder1.deriv, hder2.deriv]
  ring

/-- The heat power given by the enthalpy balance, −cur·Hs/(n·f) − cur·vol, equals cur·(Es − vol) minus cur·t times the temperature derivative of the equilibrium potential. -/
theorem heat_power_from_enthalpy_balance (n f t th e0 e1 e2 cur vol Es Gs Ss Hs : ℝ) (hn : 0 < n) (hf : 0 < f) (ht : 0 < t)
    (hth : 0 < th) (he0 : 0 < e0) (he1 : 0 < e1) (he2 : 0 < e2) (hcur : 0 < cur)
    (hvol : 0 < vol) (eEs : Es = e0 + e1 * (t - th) + e2 * (t - th) ^ 2 / 2)
    (eGs : Gs = (-n) * f * Es)
    (eSs : Ss = -deriv (fun t ↦ (-n) * f * (e0 + e1 * (t - th) + e2 * (t - th) ^ 2 / 2)) t)
    (eHs : Hs = Gs + t * Ss) :
    (-cur) * Hs / (n * f) - cur * vol = cur * (Es - vol) - cur * t * deriv (fun t ↦ e0 + e1 * (t - th) + e2 * (t - th) ^ 2 / 2) t := by
  subst eHs eSs eGs eEs
  have hder1 : HasDerivAt (fun t ↦ (-n) * f * (e0 + e1 * (t - th) + e2 * (t - th) ^ 2 / 2)) _ t :=
    (((((hasDerivAt_id' _).sub_const th).const_mul e1).const_add e0).fun_add (((((hasDerivAt_id' _).sub_const th).fun_pow 2).const_mul e2).div_const 2)).const_mul ((-n) * f)
  have hder2 : HasDerivAt (fun t ↦ e0 + e1 * (t - th) + e2 * (t - th) ^ 2 / 2) _ t :=
    ((((hasDerivAt_id' _).sub_const th).const_mul e1).const_add e0).fun_add (((((hasDerivAt_id' _).sub_const th).fun_pow 2).const_mul e2).div_const 2)
  rw [hder1.deriv, hder2.deriv]
  field_simp
  ring

/-- The derivative of the charging current of zero net heat with respect to the discharge heat power pp is 2·j·pm/(pp + pm)². -/
theorem zero_heat_current_deriv_discharge_heat (j pp pm : ℝ) (hj : 0 < j) (hpp : 0 < pp) (hpm : 0 < pm) :
    deriv (fun pp ↦ j * (pp - pm) / (pp + pm)) pp = 2 * j * pm / (pp + pm) ^ 2 := by
  have hder : HasDerivAt (fun pp ↦ j * (pp - pm) / (pp + pm)) _ pp :=
    (((hasDerivAt_id' _).sub_const pm).const_mul j).fun_div ((hasDerivAt_id' _).add_const pm) (by positivity)
  rw [hder.deriv]
  ring

/-- The derivative of the charging current of zero net heat with respect to the charge heat power pm is −2·j·pp/(pp + pm)². -/
theorem zero_heat_current_deriv_charge_heat (j pp pm : ℝ) (hj : 0 < j) (hpp : 0 < pp) (hpm : 0 < pm) :
    deriv (fun pm ↦ j * (pp - pm) / (pp + pm)) pm = (-2) * j * pp / (pp + pm) ^ 2 := by
  have hder : HasDerivAt (fun pm ↦ j * (pp - pm) / (pp + pm)) _ pm :=
    (((hasDerivAt_id' _).const_sub pp).const_mul j).fun_div ((hasDerivAt_id' _).const_add pp) (by positivity)
  rw [hder.deriv]
  ring

end ReactionEntropyAndHeatReleaseOf
